import Mathlib

/-!
# Interface-trap occupancy and the temperature dependence of the probed depth

Interface traps in a metal–oxide–semiconductor capacitor on n-type material exchange electrons with the conduction band. A trap at energy E has the equilibrium occupancy fF, the Fermi function with degeneracy factor 1, and s = (E − E_F)/kT is its energy from the Fermi level E_F in units of kT.

A peak of the trap conductance divided by angular frequency, at angular frequency ω_p, is assigned to traps at the depth E_c − E = kT ln(x_m σ v_th N_c/ω_p) below the conduction-band edge E_c. Here x_m is a constant number, σ the capture cross section, v_th the thermal speed and N_c the effective density of states. With σ and the band masses independent of temperature, v_th N_c scales as T². Then t is the temperature T, and b = x_m σ v_th N_c/(ω_p T²) is constant at fixed ω_p.
-/

open Real

namespace InterfaceTrapOccupancyAndTheTemperature

/-- The derivative of the equilibrium trap occupancy with respect to the reduced energy s is −fF (1 − fF). -/
theorem deriv_fermi_occupancy_wrt_reduced_energy (s fF : ℝ) (efF : fF = 1 / (1 + exp s)) :
    deriv (fun s ↦ 1 / (1 + exp s)) s = (-fF) * (1 - fF) := by
  subst efF
  have hder : HasDerivAt (fun s ↦ 1 / (1 + exp s)) _ s :=
    (hasDerivAt_const _ 1).fun_div ((hasDerivAt_id' _).exp.const_add 1) (by positivity)
  rw [hder.deriv]
  field_simp
  ring

/-- The probed trap depth divided by k is t ln(b t²). At fixed peak frequency, its derivative with respect to temperature is ln(b t²) + 2. -/
theorem deriv_probed_depth_over_k_wrt_temperature (t b : ℝ) (ht : 0 < t) (hb : 0 < b) :
    deriv (fun t ↦ t * log (b * t ^ 2)) t = log (b * t ^ 2) + 2 := by
  have hder : HasDerivAt (fun t ↦ t * log (b * t ^ 2)) _ t :=
    (hasDerivAt_id' _).fun_mul ((((hasDerivAt_id' _).fun_pow 2).const_mul b).log (by positivity))
  rw [hder.deriv]
  field_simp
  ring

end InterfaceTrapOccupancyAndTheTemperature
